import Mathlib

/-!
# Dopant in a freezing melt: one-atom variance and interface concentration

A laser-melted surface layer freezes from the bottom up. The flat interface moves at constant speed V, and solid and liquid have equal density. Dopant neither diffuses in the solid nor leaves through the surface. L is the remaining liquid thickness, D the dopant diffusivity in the liquid, and k the constant ratio of solid to liquid concentration at the interface.

Here q is the probability that one dopant atom ends in a chosen top layer. The atom contributes 1 to that layer's count with probability q and 0 otherwise, so its mean contribution is q.

C is the mean dopant concentration in the liquid. To first order in VL/D, after the start-up stage, the concentration at distance z from the surface is C{1 + (1 − k)V(z² − L²/3)/(2DL)}. This profile is taken as given. The interface lies at z = L.
-/

open Real

namespace DopantInAFreezingMeltOne

/-- The variance of one atom's contribution to the top-layer count, written as the probability-weighted sum of squared deviations q(1 − q)² + (1 − q)q², equals q(1 − q). -/
theorem single_atom_count_variance (q : ℝ) (hq : 0 < q) :
    q * (1 - q) ^ 2 + (1 - q) * q ^ 2 = q * (1 - q) := by
  ring

/-- The parabolic concentration profile in the liquid, evaluated at the interface z = L, equals the mean concentration C times 1 + (1 − k)VL/(3D). -/
theorem parabolic_profile_value_at_interface (L k V D C : ℝ) (hL : 0 < L) (hk : 0 < k) (hV : 0 < V) (hD : 0 < D) (hC : 0 < C) :
    C * (1 + (1 - k) * V * (L ^ 2 - L ^ 2 / 3) / (2 * D * L)) = C * (1 + (1 - k) * V * L / (3 * D)) := by
  field_simp
  ring

end DopantInAFreezingMeltOne
